import Mathlib

/-!
# Suppressor overshoot on a copper seed: sensitivities of the peak and the inferred rate coefficients

A fresh copper seed enters a bath containing PEG, chloride and SPS. All surface sites are vacant at first. Suppressor fills vacant sites with the constant rate coefficient rs and does not desorb. Accelerator takes vacant and suppressed sites with the constant rate coefficient ra and is not lost. The suppressor coverage (fraction of all sites) then passes through a maximum at the time ln(1 + rs/ra)/rs after immersion; x is the ratio rs/ra.

p and q are the suppressor coverages read at the times Tsp and 2·Tsp after immersion. From them follow Af = (q/p + p)/2, which stands for exp(−ra·Tsp), and Bf = (q/p − p)/2, which stands for exp(−(ra + rs)·Tsp). The inferred coefficients are ra = −ln(Af)/Tsp and rs = ln(Af/Bf)/Tsp. The coverage predicted for 3·Tsp is (3q² + p⁴)/(4p).
-/

open Real

namespace SuppressorOvershootOnACopperSeed

/-- The derivative of the logarithm of the maximum suppressor coverage with respect to x, multiplied by x, equals ln(1 + x)/x. -/
theorem log_slope_of_peak_coverage_in_rate_ratio (x : ℝ) (hx : 0 < x) :
    deriv (fun x ↦ log (x / (1 + x)) - log (1 + x) / x) x * x = log (1 + x) / x := by
  have hder : HasDerivAt (fun x ↦ log (x / (1 + x)) - log (1 + x) / x) _ x :=
    (((hasDerivAt_id' _).fun_div ((hasDerivAt_id' _).const_add 1) (by positivity)).log (by positivity)).fun_sub ((((hasDerivAt_id' _).const_add 1).log (by positivity)).fun_div (hasDerivAt_id' _) (by positivity))
  rw [hder.deriv]
  field_simp
  ring

/-- The derivative of the inferred accelerator coefficient with respect to the first reading p, at fixed q, is 2·Bf/(2·Tsp·Af·p). -/
theorem deriv_inferred_accelerator_coefficient_first_reading (Tsp p q Af Bf : ℝ) (hTsp : 0 < Tsp) (hp : 0 < p) (hq : 0 < q)
    (eAf : Af = (q / p + p) / 2) (eBf : Bf = (q / p - p) / 2) :
    deriv (fun p ↦ (-log ((q / p + p) / 2)) / Tsp) p = 2 * Bf / (2 * Tsp * Af * p) := by
  subst eBf eAf
  have hder : HasDerivAt (fun p ↦ (-log ((q / p + p) / 2)) / Tsp) _ p :=
    (((((hasDerivAt_const _ q).fun_div (hasDerivAt_id' _) (by positivity)).fun_add (hasDerivAt_id' _)).div_const 2).log (by positivity)).fun_neg.div_const Tsp
  rw [hder.deriv]
  field_simp
  ring

/-- The derivative of the inferred accelerator coefficient with respect to the second reading q, at fixed p, is −1/(2·Tsp·Af·p). -/
theorem deriv_inferred_accelerator_coefficient_second_reading (Tsp p q Af : ℝ) (hTsp : 0 < Tsp) (hp : 0 < p) (hq : 0 < q) (eAf : Af = (q / p + p) / 2) :
    deriv (fun q ↦ (-log ((q / p + p) / 2)) / Tsp) q = (-1) / (2 * Tsp * Af * p) := by
  subst eAf
  have hder : HasDerivAt (fun q ↦ (-log ((q / p + p) / 2)) / Tsp) _ q :=
    (((((hasDerivAt_id' _).div_const p).add_const p).div_const 2).log (by positivity)).fun_neg.div_const Tsp
  rw [hder.deriv]
  field_simp

/-- The derivative of the inferred suppressor coefficient with respect to the first reading p, at fixed q, is (Af + Bf)/(Tsp·Af·Bf). -/
theorem deriv_inferred_suppressor_coefficient_first_reading (Tsp p q Af Bf : ℝ) (hTsp : 0 < Tsp) (hp : 0 < p) (hq : 0 < q)
    (hne : (q / p - p) / 2 ≠ 0) (hne1 : Tsp * Af * Bf ≠ 0) (eAf : Af = (q / p + p) / 2)
    (eBf : Bf = (q / p - p) / 2) :
    deriv (fun p ↦ log ((q / p + p) / 2 / ((q / p - p) / 2)) / Tsp) p = (Af + Bf) / (Tsp * Af * Bf) := by
  subst eBf eAf
  have hder : HasDerivAt (fun p ↦ log ((q / p + p) / 2 / ((q / p - p) / 2)) / Tsp) _ p :=
    ((((((hasDerivAt_const _ q).fun_div (hasDerivAt_id' _) (by positivity)).fun_add (hasDerivAt_id' _)).div_const 2).fun_div ((((hasDerivAt_const _ q).fun_div (hasDerivAt_id' _) (by positivity)).fun_sub (hasDerivAt_id' _)).div_const 2) hne).log (by positivity)).div_const Tsp
  rw [hder.deriv]
  field_simp
  ring

/-- The derivative of the inferred suppressor coefficient with respect to the second reading q, at fixed p, is −1/(2·Tsp·Af·Bf). -/
theorem deriv_inferred_suppressor_coefficient_second_reading (Tsp p q Af Bf : ℝ) (hTsp : 0 < Tsp) (hp : 0 < p) (hq : 0 < q)
    (hne : (q / p - p) / 2 ≠ 0) (hne1 : 2 * Tsp * Af * Bf ≠ 0) (eAf : Af = (q / p + p) / 2)
    (eBf : Bf = (q / p - p) / 2) :
    deriv (fun q ↦ log ((q / p + p) / 2 / ((q / p - p) / 2)) / Tsp) q = (-1) / (2 * Tsp * Af * Bf) := by
  subst eBf eAf
  have hder : HasDerivAt (fun q ↦ log ((q / p + p) / 2 / ((q / p - p) / 2)) / Tsp) _ q :=
    ((((((hasDerivAt_id' _).div_const p).add_const p).div_const 2).fun_div ((((hasDerivAt_id' _).div_const p).sub_const p).div_const 2) hne).log (by positivity)).div_const Tsp
  rw [hder.deriv]
  field_simp
  ring

/-- The derivative of the time of maximum suppressor coverage with respect to the accelerator coefficient ra, at fixed rs, is −1/(ra·(ra + rs)). -/
theorem deriv_peak_time_accelerator_coefficient (ra rs : ℝ) (hra : 0 < ra) (hrs : 0 < rs) :
    deriv (fun ra ↦ log (1 + rs / ra) / rs) ra = (-1) / (ra * (ra + rs)) := by
  have hder : HasDerivAt (fun ra ↦ log (1 + rs / ra) / rs) _ ra :=
    ((((hasDerivAt_const _ rs).fun_div (hasDerivAt_id' _) (by positivity)).const_add 1).log (by positivity)).div_const rs
  rw [hder.deriv]
  field_simp
  ring

/-- The derivative of the time of maximum suppressor coverage with respect to the suppressor coefficient rs, at fixed ra, is minus the difference between that time and 1/(ra + rs), divided by rs. -/
theorem deriv_peak_time_suppressor_coefficient (ra rs : ℝ) (hra : 0 < ra) (hrs : 0 < rs) :
    deriv (fun rs ↦ log (1 + rs / ra) / rs) rs = (-(log (1 + rs / ra) / rs - 1 / (ra + rs))) / rs := by
  have hder : HasDerivAt (fun rs ↦ log (1 + rs / ra) / rs) _ rs :=
    ((((hasDerivAt_id' _).div_const ra).const_add 1).log (by positivity)).fun_div (hasDerivAt_id' _) (by positivity)
  rw [hder.deriv]
  field_simp
  ring

/-- The derivative of the coverage predicted for the time 3·Tsp with respect to the second reading q, at fixed p, is 3·(Af + Bf)/2. -/
theorem deriv_predicted_third_coverage_second_reading (p q Af Bf : ℝ) (hp : 0 < p) (hq : 0 < q) (eAf : Af = (q / p + p) / 2)
    (eBf : Bf = (q / p - p) / 2) :
    deriv (fun q ↦ (3 * q ^ 2 + p ^ 4) / (4 * p)) q = 3 * (Af + Bf) / 2 := by
  subst eBf eAf
  have hder : HasDerivAt (fun q ↦ (3 * q ^ 2 + p ^ 4) / (4 * p)) _ q :=
    ((((hasDerivAt_id' _).fun_pow 2).const_mul 3).add_const (p ^ 4)).div_const (4 * p)
  rw [hder.deriv]
  ring

end SuppressorOvershootOnACopperSeed
